import Mathlib

/-!
# Ornstein-Zernike form and correlation length exponent of a bcc alloy in mean-field theory

An equiatomic alloy AB on a body-centred cubic lattice of cube edge aa orders continuously into the B2 structure below a critical temperature T_c. It is considered above T_c, at reduced temperature ts = (T − T_c)/T_c > 0. The structure factor S(q) gives the shape of the diffuse scattering peak, where q is the magnitude of the wave vector measured from the superlattice position.

The premises are a nearest-neighbour energy, the mean-field approximation and the continuum limit. They give S(q) = 1/(1 − θ + ℓ²q²), with θ = T_c/T = 1/(1 + ts) and ℓ² = aa²/(8(1 + ts)), where ℓ measures the range of the direct correlations. The correlation length is ξ = aa/√(8·ts), and its critical exponent ν is defined by ξ ∝ ts^(−ν). These expressions for S(q) and ξ are taken as given. In the theorems, log is the natural logarithm.
-/

open Real

namespace OrnsteinZernikeFormAndCorrelationLength

/-- The continuum mean-field structure factor 1/(1 − θ + ℓ²q²) equals the Ornstein-Zernike form S(0)/(1 + q²ξ²), with S(0) = (1 + ts)/ts and ξ² = aa²/(8·ts). -/
theorem mean_field_structure_factor_has_ornstein_zernike_form (q aa ts : ℝ) (hq : 0 < q) (haa : 0 < aa) (hts : 0 < ts)
    (hne : 1 - 1 / (1 + ts) + aa ^ 2 * q ^ 2 / (8 * (1 + ts)) ≠ 0) :
    1 / (1 - 1 / (1 + ts) + aa ^ 2 * q ^ 2 / (8 * (1 + ts))) = (1 + ts) / ts / (1 + q ^ 2 * aa ^ 2 / (8 * ts)) := by
  grind

/-- The mean-field correlation length ξ = aa/√(8·ts) satisfies −ts · d(ln ξ)/d(ts) = 1/2 at every ts > 0, so its exponent is ν = 1/2. -/
theorem mean_field_correlation_length_exponent_eq_one_half (aa ts : ℝ) (haa : 0 < aa) (hts : 0 < ts) :
    (-ts) * deriv (fun ts ↦ log (aa / √(8 * ts))) ts = 1 / 2 := by
  have hder : HasDerivAt (fun ts ↦ log (aa / √(8 * ts))) _ ts :=
    ((hasDerivAt_const _ aa).fun_div (((hasDerivAt_id' _).const_mul 8).sqrt (by positivity)) (by positivity)).log (by positivity)
  rw [hder.deriv]
  field_simp
  rw [Real.sq_sqrt (by positivity)]
  ring

end OrnsteinZernikeFormAndCorrelationLength
